import Mathlib

/-!
# Detachment of a Cu₆Sn₅ particle from chromium under molten solder

A rigid Cu₆Sn₅ particle (C) rests on a chromium base (B) under molten solder (L), at constant temperature, without gravity or edge energy. gCL, gBL, gCB are interfacial energies per area, Ac the contact area, AB the base area. Obulk and Orest are the grand potentials of the bulk phases and the particle's other faces, both unchanged by detachment. W = gCL+gBL−gCB is the detachment work per contact area.

In a force model, interactions of ranges lam and 2·lam contribute Wa and −Wb−Wa to W, where Wb = −W. The force per area toward the base at gap h is Wa·exp(−h/lam)/lam + (−Wb−Wa)·exp(−h/(2·lam))/(2·lam).

For a particle allowed to change shape at constant volume, with isotropic gCL, Stot is its total surface area, contact face included, and Rs the radius of the equal-volume sphere.
-/

open Real

namespace DetachmentOfACuSnParticle

/-- For a particle of fixed shape, the grand potential of the detached state minus that of the attached state equals (gCL + gBL − gCB) times the contact area Ac. -/
theorem grand_potential_change_on_detachment (gCL gBL gCB Ac AB Obulk Orest : ℝ) (hgCL : 0 < gCL) (hgBL : 0 < gBL) (hgCB : 0 < gCB)
    (hAc : 0 < Ac) (hAB : 0 < AB) (hObulk : 0 < Obulk) (hOrest : 0 < Orest) :
    Obulk + Orest + gCL * Ac + gBL * AB - (Obulk + Orest + gCB * Ac + gBL * (AB - Ac)) = (gCL + gBL - gCB) * Ac := by
  ring

/-- In the model with ranges lam and 2·lam, the force per unit area toward the base at zero gap equals (Wa − Wb)/(2·lam). -/
theorem two_range_force_at_contact (lam Wa Wb : ℝ) (hlam : 0 < lam) (hWa : 0 < Wa) (hWb : 0 < Wb) :
    Wa * exp ((-0) / lam) / lam + ((-Wb) - Wa) * exp ((-0) / (2 * lam)) / (2 * lam) = (Wa - Wb) / (2 * lam) := by
  simp
  ring

/-- The interfacial energy of the state with an attached particle of total surface area Stot minus that of the state with a detached sphere of radius Rs equals gCL·(Stot − 4π·Rs²) − (gCL + gBL − gCB)·Ac. -/
theorem attached_shape_minus_detached_sphere_energy (gCL gBL gCB Ac AB Stot Rs : ℝ) (hgCL : 0 < gCL) (hgBL : 0 < gBL) (hgCB : 0 < gCB)
    (hAc : 0 < Ac) (hAB : 0 < AB) (hStot : 0 < Stot) (hRs : 0 < Rs) :
    gCL * (Stot - Ac) + gCB * Ac + gBL * (AB - Ac) - (gCL * 4 * π * Rs ^ 2 + gBL * AB) = gCL * (Stot - 4 * π * Rs ^ 2) - (gCL + gBL - gCB) * Ac := by
  ring

end DetachmentOfACuSnParticle
